import Mathlib

/-!
# Voltage and Oxidation Thermodynamics of a Co/CoO Oxygen Cell

An isothermal cell at open circuit compares a Co/CoO electrode with an ideal-gas oxygen reference. Only oxide ions carry charge in its electrolyte, and both electrode reactions are at equilibrium. Reaction quantities refer to 2 Co + O₂ → 2 CoO.

Rg is the gas constant, Fa the Faraday constant, t the absolute temperature, pr the oxygen pressure at the reference and ps the standard pressure. muR is the chemical potential of O₂ at the reference, Xc twice that of CoO minus twice that of pure Co, and act the activity of Co in an alloy.

For entropy and enthalpy, the voltage is modelled as Em = ev − b1·t + b2·t·log t, with constant coefficients ev, b1 and b2, and Gm is the standard reaction Gibbs energy for pure Co and CoO. In the coexistence-pressure derivatives, ev is the cell voltage itself.
-/

open Real

namespace VoltageAndOxidationThermodynamicsOfA

/-- With pure CoO and the same temperature and reference, the cell voltage with alloyed cobalt minus that with pure cobalt is RT/(2F) times the logarithm of the cobalt activity. -/
theorem alloy_voltage_shift_eq_log_cobalt_activity (muR Xc Rg Fa t act : ℝ) (hRg : 0 < Rg) (hFa : 0 < Fa) (ht : 0 < t) (hact : 0 < act) :
    (muR - (Xc - 2 * Rg * t * log act)) / (4 * Fa) - (muR - Xc) / (4 * Fa) = Rg * t * log act / (2 * Fa) := by
  ring

/-- For the modelled voltage at fixed reference pressure, the standard reaction entropy, as minus the temperature derivative of the Gibbs energy, equals 4F times the temperature slope of the voltage minus R ln(pr/ps). -/
theorem reaction_entropy_from_voltage_slope (Rg Fa t ev b1 b2 ps pr : ℝ) (hRg : 0 < Rg) (hFa : 0 < Fa) (ht : 0 < t) (hev : 0 < ev)
    (hb1 : 0 < b1) (hb2 : 0 < b2) (hps : 0 < ps) (hpr : 0 < pr) :
    -deriv (fun t ↦ Rg * t * log (pr / ps) - 4 * Fa * (ev - b1 * t + b2 * t * log t)) t = 4 * Fa * deriv (fun t ↦ ev - b1 * t + b2 * t * log t) t - Rg * log (pr / ps) := by
  have hder1 : HasDerivAt (fun t ↦ Rg * t * log (pr / ps) - 4 * Fa * (ev - b1 * t + b2 * t * log t)) _ t :=
    (((hasDerivAt_id' _).const_mul Rg).mul_const (log (pr / ps))).fun_sub (((((hasDerivAt_id' _).const_mul b1).const_sub ev).fun_add (((hasDerivAt_id' _).const_mul b2).fun_mul ((hasDerivAt_id' _).log (by positivity)))).const_mul (4 * Fa))
  have hder2 : HasDerivAt (fun t ↦ ev - b1 * t + b2 * t * log t) _ t :=
    (((hasDerivAt_id' _).const_mul b1).const_sub ev).fun_add (((hasDerivAt_id' _).const_mul b2).fun_mul ((hasDerivAt_id' _).log (by positivity)))
  rw [hder1.deriv, hder2.deriv]
  ring

/-- For the modelled voltage at fixed reference pressure, the standard reaction enthalpy, as the Gibbs energy minus temperature times its temperature derivative, equals −4F times the difference between the voltage and temperature times the voltage slope. -/
theorem reaction_enthalpy_from_voltage_and_slope (Rg Fa t ev b1 b2 ps pr Em Gm : ℝ) (hRg : 0 < Rg) (hFa : 0 < Fa) (ht : 0 < t)
    (hev : 0 < ev) (hb1 : 0 < b1) (hb2 : 0 < b2) (hps : 0 < ps) (hpr : 0 < pr)
    (eEm : Em = ev - b1 * t + b2 * t * log t)
    (eGm : Gm = Rg * t * log (pr / ps) - 4 * Fa * Em) :
    Gm - t * deriv (fun t ↦ Rg * t * log (pr / ps) - 4 * Fa * (ev - b1 * t + b2 * t * log t)) t = (-4) * Fa * (Em - t * deriv (fun t ↦ ev - b1 * t + b2 * t * log t) t) := by
  subst eGm eEm
  have hder1 : HasDerivAt (fun t ↦ Rg * t * log (pr / ps) - 4 * Fa * (ev - b1 * t + b2 * t * log t)) _ t :=
    (((hasDerivAt_id' _).const_mul Rg).mul_const (log (pr / ps))).fun_sub (((((hasDerivAt_id' _).const_mul b1).const_sub ev).fun_add (((hasDerivAt_id' _).const_mul b2).fun_mul ((hasDerivAt_id' _).log (by positivity)))).const_mul (4 * Fa))
  have hder2 : HasDerivAt (fun t ↦ ev - b1 * t + b2 * t * log t) _ t :=
    (((hasDerivAt_id' _).const_mul b1).const_sub ev).fun_add (((hasDerivAt_id' _).const_mul b2).fun_mul ((hasDerivAt_id' _).log (by positivity)))
  rw [hder1.deriv, hder2.deriv]
  ring

/-- At fixed temperature and reference pressure, the derivative of the logarithm of the Co/CoO coexistence pressure with respect to the cell voltage is −4F/(RT). -/
theorem log_coexistence_pressure_deriv_voltage (Rg Fa t ev pr : ℝ) (hRg : 0 < Rg) (hFa : 0 < Fa) (ht : 0 < t) (hev : 0 < ev)
    (hpr : 0 < pr) :
    deriv (fun ev ↦ log pr - 4 * Fa * ev / (Rg * t)) ev = (-4) * Fa / (Rg * t) := by
  have hder : HasDerivAt (fun ev ↦ log pr - 4 * Fa * ev / (Rg * t)) _ ev :=
    (((hasDerivAt_id' _).const_mul (4 * Fa)).div_const (Rg * t)).const_sub (log pr)
  rw [hder.deriv]
  ring

/-- At fixed cell voltage and reference pressure, the derivative of the logarithm of the Co/CoO coexistence pressure with respect to temperature is 4F times the voltage, divided by RT². -/
theorem log_coexistence_pressure_deriv_temperature (Rg Fa t ev pr : ℝ) (hRg : 0 < Rg) (hFa : 0 < Fa) (ht : 0 < t) (hev : 0 < ev)
    (hpr : 0 < pr) :
    deriv (fun t ↦ log pr - 4 * Fa * ev / (Rg * t)) t = 4 * Fa * ev / (Rg * t ^ 2) := by
  have hder : HasDerivAt (fun t ↦ log pr - 4 * Fa * ev / (Rg * t)) _ t :=
    ((hasDerivAt_const _ (4 * Fa * ev)).fun_div ((hasDerivAt_id' _).const_mul Rg) (by positivity)).const_sub (log pr)
  rw [hder.deriv]
  field_simp
  ring

end VoltageAndOxidationThermodynamicsOfA
